# Droplets and vacuum in dilute Thomas–Fermi–Dirac matter without electrostatic or surface energy

## Kinetic cost against exchange gain

Spread a fixed number of electrons through a large volume. The Pauli principle gives them a kinetic energy that favours low density, while exchange lowers the energy and favours clustering. Does the gas stay uniform when it is dilute?

In the Thomas–Fermi–Dirac model, the energy per volume at density $n\ge 0$ is
$$e(n)=A\,n^{5/3}-B\,n^{4/3}.$$
The constant $A>0$ sets the kinetic cost and $B>0$ the strength of exchange. Both are left general. Matter consists of finitely many cells with volumes $w_i>0$ and uniform densities $n_i\ge 0$. Electrostatic energy, correlation and density gradients are left out, so an interface between cells costs nothing.

## A lower bound on the energy per particle

Let $b=B/(2A)$ and call $n_0=b^3$ the droplet density. Then
$$\sum_i w_i\,e(n_i)\;\ge\;-\frac{B^2}{4A}\sum_i w_i n_i,$$
with equality exactly when every $n_i$ is $0$ or $n_0$. If the $w_i$ sum to one, they are volume fractions and the sum on the right is the mean density $m$.

In Lean this is `droplet_bound`. The function `tfd A B` is $e$, with real exponents, and `dropletDensity A B` is $n_0$. The cells are indexed by a finite type `ι`, and `hw` and `hn` state the signs of volumes and densities. The volumes need not be normalised.

Two further theorems compare mixtures with the uniform state:

- `dilute_splits`: for $0<x<1$, droplets filling a volume fraction $x$, with vacuum elsewhere, attain the bound and have strictly less energy than the uniform state at density $x n_0$.
- `dense_stays_uniform`: if the volume fractions sum to one and $m\ge n_0$, no mixture has less energy than the uniform state. Here zero fractions are allowed and $B$ may have any sign.

For electronic structure, this shows that a local kinetic-plus-exchange functional, taken without electrostatic and gradient terms, is not convex at low density.

## Completing the square in the cube root of the density

Write $n=t^3$ with $t\ge 0$, so that $e=At^5-Bt^4$. Then
$$e+\frac{B^2}{4A}n=At^3\left(t^2-\frac{B}{A}t+\frac{B^2}{4A^2}\right)=At^3(t-b)^2\ge 0.$$
This vanishes only for $t=0$ or $t=b$, that is, for $n=0$ or $n=n_0$. Multiplying by $w_i$ and summing gives the bound. A sum of nonnegative terms is zero only if each term is zero, and since $w_i>0$, equality must hold in every cell.

A mixture of droplets and vacuum therefore attains the bound. The uniform state at $xn_0$ does not, because its density lies strictly between $0$ and $n_0$.

## The tangent line at high density

Let $m=s^3\ge n_0$, so $s\ge b$. The slope of $e$ at $m$ is $\mu=\tfrac53As^2-\tfrac43Bs$. The gap between $e$ and its tangent is
$$\begin{aligned}
&e(t^3)-e(s^3)-\mu(t^3-s^3)\\
&=A\left(t^5-\tfrac53s^2t^3+\tfrac23s^5\right)-B\left(t^4-\tfrac43st^3+\tfrac13s^4\right)\\
&=(t-s)^2\left[At^3+(2As-B)\left(t^2+\tfrac23st+\tfrac13s^2\right)\right].
\end{aligned}$$
It is nonnegative because $2As\ge B$. Averaging over the cells removes the linear term, since $\sum_i w_i(n_i-m)=0$, and leaves $\sum_i w_i e(n_i)\ge e(m)$.

## The Lean file

```lean
import Mathlib

open Finset

namespace ThomasFermiDiracDroplets

noncomputable section

/-- Thomas-Fermi-Dirac energy per volume at density `n ≥ 0`: kinetic term `A n^(5/3)` minus
exchange term `B n^(4/3)`. -/
def tfd (A B n : ℝ) : ℝ := A * n ^ (5 / 3 : ℝ) - B * n ^ (4 / 3 : ℝ)

/-- The droplet density `(B / (2A))^3`, for `A ≠ 0`. -/
def dropletDensity (A B : ℝ) : ℝ := (B / (2 * A)) ^ 3

variable {A B : ℝ}

/-- Every nonnegative density is the cube of a nonnegative number. -/
theorem exists_cube {n : ℝ} (hn : 0 ≤ n) : ∃ t : ℝ, 0 ≤ t ∧ n = t ^ 3 := by
  refine ⟨n ^ (1 / 3 : ℝ), Real.rpow_nonneg hn _, ?_⟩
  rw [← Real.rpow_natCast, ← Real.rpow_mul hn]
  norm_num

/-- In terms of the cube root `t ≥ 0` of the density, the energy density is the polynomial
`A t^5 - B t^4`. -/
theorem tfd_cube {t : ℝ} (ht : 0 ≤ t) : tfd A B (t ^ 3) = A * t ^ 5 - B * t ^ 4 := by
  have h5 : (t ^ 3) ^ (5 / 3 : ℝ) = t ^ 5 := by
    rw [← Real.rpow_natCast t 3, ← Real.rpow_mul ht, ← Real.rpow_natCast t 5]
    norm_num
  have h4 : (t ^ 3) ^ (4 / 3 : ℝ) = t ^ 4 := by
    rw [← Real.rpow_natCast t 3, ← Real.rpow_mul ht, ← Real.rpow_natCast t 4]
    norm_num
  rw [tfd, h5, h4]

/-- Completing the square: for `A > 0` and density `t^3` with `t ≥ 0`, the energy density exceeds
`-B^2/(4A)` times the density by `A t^3 (t - B/(2A))^2`. -/
theorem tfd_excess (hA : 0 < A) {t : ℝ} (ht : 0 ≤ t) :
    tfd A B (t ^ 3) + B ^ 2 / (4 * A) * t ^ 3 = A * t ^ 3 * (t - B / (2 * A)) ^ 2 := by
  rw [tfd_cube ht]
  field_simp
  ring

/-- For `A > 0` and density `n ≥ 0`, the energy density is at least `-B^2/(4A)` times `n`. -/
theorem tfd_ge (hA : 0 < A) {n : ℝ} (hn : 0 ≤ n) :
    -(B ^ 2 / (4 * A)) * n ≤ tfd A B n := by
  obtain ⟨t, ht, rfl⟩ := exists_cube hn
  have h := tfd_excess (B := B) hA ht
  have h0 : 0 ≤ A * t ^ 3 * (t - B / (2 * A)) ^ 2 := by positivity
  linarith

/-- For `A, B > 0` and `n ≥ 0`, the energy density equals `-B^2/(4A)` times `n` exactly for the
vacuum and for the droplet density. -/
theorem tfd_eq_iff (hA : 0 < A) (hB : 0 < B) {n : ℝ} (hn : 0 ≤ n) :
    tfd A B n = -(B ^ 2 / (4 * A)) * n ↔ n = 0 ∨ n = dropletDensity A B := by
  obtain ⟨t, ht, rfl⟩ := exists_cube hn
  have hex := tfd_excess (B := B) hA ht
  have hd : 0 ≤ B / (2 * A) := by positivity
  constructor
  · intro h
    -- the square or its prefactor must vanish
    have h0 : A * t ^ 3 * (t - B / (2 * A)) ^ 2 = 0 := by linarith
    rcases mul_eq_zero.mp h0 with h1 | h1
    · exact Or.inl ((mul_eq_zero.mp h1).resolve_left hA.ne')
    · right
      have h2 : t = B / (2 * A) := sub_eq_zero.mp ((pow_eq_zero_iff two_ne_zero).mp h1)
      rw [h2, dropletDensity]
  · rintro (h | h)
    · have h0 : A * t ^ 3 * (t - B / (2 * A)) ^ 2 = 0 := by rw [h]; ring
      linarith
    · rw [dropletDensity] at h
      have h2 : t = B / (2 * A) := (pow_left_inj₀ ht hd three_ne_zero).mp h
      have h0 : A * t ^ 3 * (t - B / (2 * A)) ^ 2 = 0 := by
        rw [sub_eq_zero.mpr h2]; ring
      linarith

/-- For `A, B > 0` and finitely many cells of volumes `w i > 0` and densities `n i ≥ 0`, the total
energy is at least `-B^2/(4A)` times the particle number, with equality exactly when every cell is
vacuum or has the droplet density. -/
theorem droplet_bound {ι : Type*} [Fintype ι] (hA : 0 < A) (hB : 0 < B) (w n : ι → ℝ)
    (hw : ∀ i, 0 < w i) (hn : ∀ i, 0 ≤ n i) :
    -(B ^ 2 / (4 * A)) * ∑ i, w i * n i ≤ ∑ i, w i * tfd A B (n i) ∧
    (∑ i, w i * tfd A B (n i) = -(B ^ 2 / (4 * A)) * ∑ i, w i * n i ↔
      ∀ i, n i = 0 ∨ n i = dropletDensity A B) := by
  have hi : ∀ i ∈ univ, w i * (-(B ^ 2 / (4 * A)) * n i) ≤ w i * tfd A B (n i) :=
    fun i _ => mul_le_mul_of_nonneg_left (tfd_ge hA (hn i)) (hw i).le
  have hs : -(B ^ 2 / (4 * A)) * ∑ i, w i * n i
      = ∑ i, w i * (-(B ^ 2 / (4 * A)) * n i) := by
    rw [Finset.mul_sum]
    exact Finset.sum_congr rfl fun i _ => by ring
  rw [hs]
  -- equality of the sums forces equality cell by cell
  refine ⟨Finset.sum_le_sum hi, (eq_comm.trans (Finset.sum_eq_sum_iff_of_le hi)).trans ?_⟩
  constructor
  · intro h i
    exact (tfd_eq_iff hA hB (hn i)).mp
      (mul_left_cancel₀ (hw i).ne' (h i (Finset.mem_univ i))).symm
  · intro h i _
    rw [(tfd_eq_iff hA hB (hn i)).mpr (h i)]

/-- For `A, B > 0`, droplets filling a volume fraction `0 < x < 1` with vacuum elsewhere attain the
energy `-B^2/(4A)` per particle, and lie strictly below the uniform state of the same mean
density. -/
theorem dilute_splits (hA : 0 < A) (hB : 0 < B) {x : ℝ} (hx0 : 0 < x) (hx1 : x < 1) :
    x * tfd A B (dropletDensity A B) + (1 - x) * tfd A B 0
      = -(B ^ 2 / (4 * A)) * (x * dropletDensity A B) ∧
    x * tfd A B (dropletDensity A B) + (1 - x) * tfd A B 0
      < tfd A B (x * dropletDensity A B) := by
  have hd : 0 < dropletDensity A B := by
    rw [dropletDensity]; positivity
  have hxd := mul_pos hx0 hd
  have h1 := (tfd_eq_iff hA hB hd.le).mpr (Or.inr rfl)
  have h2 := (tfd_eq_iff hA hB (le_refl (0 : ℝ))).mpr (Or.inl rfl)
  have hmix : x * tfd A B (dropletDensity A B) + (1 - x) * tfd A B 0
      = -(B ^ 2 / (4 * A)) * (x * dropletDensity A B) := by
    rw [h1, h2]; ring
  refine ⟨hmix, ?_⟩
  rw [hmix]
  -- the diluted density is neither zero nor the droplet density
  refine lt_of_le_of_ne (tfd_ge hA hxd.le) fun h => ?_
  rcases (tfd_eq_iff hA hB hxd.le).mp h.symm with h3 | h3
  · exact hxd.ne' h3
  · have h4 := mul_pos (sub_pos.mpr hx1) hd
    nlinarith

/-- For `A > 0`, the tangent line to the energy density at a density `s^3`, with `s ≥ 0` and
`s ≥ B/(2A)`, lies below the energy density at every `n ≥ 0`. -/
theorem tfd_tangent (hA : 0 < A) {s n : ℝ} (hs : 0 ≤ s) (hBs : B / (2 * A) ≤ s)
    (hn : 0 ≤ n) :
    tfd A B (s ^ 3) + (5 / 3 * A * s ^ 2 - 4 / 3 * B * s) * (n - s ^ 3) ≤ tfd A B n := by
  obtain ⟨t, ht, rfl⟩ := exists_cube hn
  rw [tfd_cube hs, tfd_cube ht]
  have hk : 0 ≤ 2 * A * s - B := by
    have h := (div_le_iff₀ (by positivity : 0 < 2 * A)).mp hBs
    linarith
  -- the gap to the tangent is a square times a nonnegative factor
  have h1 := mul_nonneg hk
    (by positivity : 0 ≤ t ^ 2 + 2 / 3 * s * t + 1 / 3 * s ^ 2)
  have h2 := mul_nonneg (sq_nonneg (t - s))
    (add_nonneg (by positivity : 0 ≤ A * t ^ 3) h1)
  linarith

/-- For `A > 0` and volume fractions `w i ≥ 0` summing to one, if the mean of the densities
`n i ≥ 0` is at least the droplet density, the uniform state has no more energy than the
mixture. -/
theorem dense_stays_uniform {ι : Type*} [Fintype ι] (hA : 0 < A) (w n : ι → ℝ)
    (hw : ∀ i, 0 ≤ w i) (hw1 : ∑ i, w i = 1) (hn : ∀ i, 0 ≤ n i)
    (hm : dropletDensity A B ≤ ∑ i, w i * n i) :
    tfd A B (∑ i, w i * n i) ≤ ∑ i, w i * tfd A B (n i) := by
  obtain ⟨s, hs, hms⟩ :=
    exists_cube (Finset.sum_nonneg fun i (_ : i ∈ univ) => mul_nonneg (hw i) (hn i))
  rw [hms, dropletDensity] at hm
  have hBs : B / (2 * A) ≤ s := by
    by_contra h
    have h3 := pow_lt_pow_left₀ (not_le.mp h) hs three_ne_zero
    linarith
  -- the tangent line averages to its value at the mean density
  have hsum : ∀ E μ : ℝ, ∑ i, w i * (E + μ * (n i - s ^ 3)) = E := by
    intro E μ
    calc ∑ i, w i * (E + μ * (n i - s ^ 3))
        = (E - μ * s ^ 3) * ∑ i, w i + μ * ∑ i, w i * n i := by
          rw [Finset.mul_sum, Finset.mul_sum, ← Finset.sum_add_distrib]
          exact Finset.sum_congr rfl fun i _ => by ring
      _ = E := by rw [hw1, hms]; ring
  rw [hms]
  calc tfd A B (s ^ 3)
      = ∑ i, w i * (tfd A B (s ^ 3)
          + (5 / 3 * A * s ^ 2 - 4 / 3 * B * s) * (n i - s ^ 3)) := (hsum _ _).symm
    _ ≤ ∑ i, w i * tfd A B (n i) := Finset.sum_le_sum fun i _ =>
        mul_le_mul_of_nonneg_left (tfd_tangent hA hs hBs (hn i)) (hw i)

end

end ThomasFermiDiracDroplets
```

```lean
#print axioms ThomasFermiDiracDroplets.droplet_bound
#print axioms ThomasFermiDiracDroplets.dilute_splits
#print axioms ThomasFermiDiracDroplets.dense_stays_uniform
```

```
'ThomasFermiDiracDroplets.droplet_bound' depends on axioms: [propext, Classical.choice, Quot.sound]
'ThomasFermiDiracDroplets.dilute_splits' depends on axioms: [propext, Classical.choice, Quot.sound]
'ThomasFermiDiracDroplets.dense_stays_uniform' depends on axioms: [propext, Classical.choice, Quot.sound]
```

## From one cell to the mixture in Lean

`exists_cube` supplies $t$, and `tfd_cube` turns the real powers into the polynomial. `tfd_excess` is the completed square, verified by `field_simp` and `ring`. From it, `tfd_ge` reads off the one-cell bound, and `tfd_eq_iff` finds the equality cases by splitting a vanishing product into its factors.

In `droplet_bound`, `Finset.sum_le_sum` adds the cell inequalities. `Finset.sum_eq_sum_iff_of_le` turns equality of the sums into equality of every term, after which the positive volume is cancelled.

`dilute_splits` evaluates the mixture with `tfd_eq_iff`, then uses the same lemma to exclude equality for the uniform state.

In `tfd_tangent`, `h2` states that the factored gap is nonnegative, and `linarith` matches it with the expanded form. In `dense_stays_uniform`, `hsum` shows that the tangent line averages to its value at the mean, and the final `calc` block applies the tangent bound in each cell.
